import Mathlib

/-!
# Spherical and cylindrical liquid domains with equal area and volume

In a model of liquid CO₂ in equilibrium with its vapour, a cubic periodic box contains either a spherical liquid domain or a straight cylindrical one that spans the box parallel to an edge. Each domain is bounded by its equimolar surface, the dividing surface at which the adsorption is zero. The symbol x is the edge length of the box, which is also the length of the cylinder, and it is positive. The sphere has the radius x/3 and the cylinder the radius 2x/9. The area of the cylinder is that of its curved surface, without end faces.
-/

open Real

namespace SphericalAndCylindricalLiquidDomainsWith

/-- A sphere of radius x/3 has the same surface area as the curved surface of a cylinder of radius 2x/9 and length x. -/
theorem sphere_area_eq_cylinder_lateral_area (x : ℝ) (hx : 0 < x) :
    4 * π * (x / 3) ^ 2 = 2 * π * (2 * x / 9) * x := by
  ring

/-- A sphere of radius x/3 encloses the same volume as a cylinder of radius 2x/9 and length x. -/
theorem sphere_volume_eq_cylinder_volume (x : ℝ) (hx : 0 < x) :
    4 * π / 3 * (x / 3) ^ 3 = π * (2 * x / 9) ^ 2 * x := by
  ring

end SphericalAndCylindricalLiquidDomainsWith
